import Mathlib

/-!
# Phonon heat flux at the ends of a magnon–phonon rod

Heat flows steadily along a rod of yttrium iron garnet, carried by phonons and magnons with separate temperatures. The coefficients are constant along the rod, the sides are insulated, and heat enters and leaves through the phonons only.

The rod has length ell, and z is the position along it, measured from the middle. The phonon and magnon thermal conductivities are k1 and k2. The power per volume passing from phonons to magnons is g times the phonon temperature minus the magnon temperature. The total heat flux, as power per cross-section in the direction of increasing z, is qs. The differentiated function of z is the phonon temperature, counted from its value at the middle. In it, √(g * (1 / k1 + 1 / k2)) is the constant A in θ″ = A²θ, where θ is the phonon temperature minus the magnon temperature.
-/

open Real

namespace PhononHeatFluxAtTheEnds

/-- For the given phonon temperature profile, the phonon heat flux at the end z = ell/2 equals the total heat flux qs. -/
theorem phonon_flux_at_right_end_eq_total_flux (ell k1 k2 g qs : ℝ) (hell : 0 < ell) (hk1 : 0 < k1) (hk2 : 0 < k2) (hg : 0 < g)
    (hqs : 0 < qs) :
    (-k1) * deriv (fun z ↦ ((-qs) * z + k2 * ((-qs) / (k1 * √(g * (1 / k1 + 1 / k2))) * sinh (√(g * (1 / k1 + 1 / k2)) * z) / cosh (√(g * (1 / k1 + 1 / k2)) * ell / 2))) / (k1 + k2)) (ell / 2) = qs := by
  have hder : HasDerivAt (fun z ↦ ((-qs) * z + k2 * ((-qs) / (k1 * √(g * (1 / k1 + 1 / k2))) * sinh (√(g * (1 / k1 + 1 / k2)) * z) / cosh (√(g * (1 / k1 + 1 / k2)) * ell / 2))) / (k1 + k2)) _ (ell / 2) :=
    (((hasDerivAt_id' _).const_mul (-qs)).fun_add (((((hasDerivAt_id' _).const_mul (√(g * (1 / k1 + 1 / k2)))).sinh.const_mul ((-qs) / (k1 * √(g * (1 / k1 + 1 / k2))))).div_const (cosh (√(g * (1 / k1 + 1 / k2)) * ell / 2))).const_mul k2)).div_const (k1 + k2)
  rw [hder.deriv]
  field_simp
  ring

/-- For the given phonon temperature profile, the phonon heat flux at the end z = −ell/2 equals the total heat flux qs. -/
theorem phonon_flux_at_left_end_eq_total_flux (ell k1 k2 g qs : ℝ) (hell : 0 < ell) (hk1 : 0 < k1) (hk2 : 0 < k2) (hg : 0 < g)
    (hqs : 0 < qs) :
    (-k1) * deriv (fun z ↦ ((-qs) * z + k2 * ((-qs) / (k1 * √(g * (1 / k1 + 1 / k2))) * sinh (√(g * (1 / k1 + 1 / k2)) * z) / cosh (√(g * (1 / k1 + 1 / k2)) * ell / 2))) / (k1 + k2)) ((-ell) / 2) = qs := by
  have hder : HasDerivAt (fun z ↦ ((-qs) * z + k2 * ((-qs) / (k1 * √(g * (1 / k1 + 1 / k2))) * sinh (√(g * (1 / k1 + 1 / k2)) * z) / cosh (√(g * (1 / k1 + 1 / k2)) * ell / 2))) / (k1 + k2)) _ ((-ell) / 2) :=
    (((hasDerivAt_id' _).const_mul (-qs)).fun_add (((((hasDerivAt_id' _).const_mul (√(g * (1 / k1 + 1 / k2)))).sinh.const_mul ((-qs) / (k1 * √(g * (1 / k1 + 1 / k2))))).div_const (cosh (√(g * (1 / k1 + 1 / k2)) * ell / 2))).const_mul k2)).div_const (k1 + k2)
  rw [hder.deriv]
  simp only [Real.sinh_eq, Real.cosh_eq, Real.tanh_eq_sinh_div_cosh]
  field_simp
  ring

end PhononHeatFluxAtTheEnds
